import Mathlib

/-!
# Dopant-enhanced solid-phase epitaxy of silicon

Amorphous silicon crystallises at a planar interface whose velocity is v in a doped layer and vᵢ in an undoped one at the same temperature. Independent interface sites are free or hold a defect, in thermal equilibrium. The velocity is proportional to the total defect concentration, with the same factor for all charge states and both layers.

aw is the statistical weight of a neutral defect relative to a free site, and yy is the concentration ratio of negative to neutral defects. The factor lam multiplies both defect weights; its actual value is 1.

For the velocity ratios, defects are dilute, carriers are nondegenerate, and doping changes neither the neutral defect's formation free energy nor the band structure and defect levels. xx = n/nᵢ is the electron concentration at the interface divided by its intrinsic value. Km and Kp are the ratios of negative and positive to neutral defects in the undoped layer.
-/

open Real

namespace DopantEnhancedSolidPhaseEpitaxyOf

/-- The fraction of interface sites that hold a neutral or negative defect equals lam times the derivative, with respect to lam, of the logarithm of the summed site weights, taken at lam = 1. -/
theorem defect_fraction_eq_deriv_log_weight_sum (aw yy : ℝ) (haw : 0 < aw) (hyy : 0 < yy) :
    1 * deriv (fun lam ↦ log (1 + lam * aw * (1 + yy))) 1 = aw * (1 + yy) / (1 + aw * (1 + yy)) := by
  have hder : HasDerivAt (fun lam ↦ log (1 + lam * aw * (1 + yy))) _ 1 :=
    ((((hasDerivAt_id' _).mul_const aw).mul_const (1 + yy)).const_add 1).log (by positivity)
  rw [hder.deriv]
  ring

/-- With neutral and negative defects, the enhancement v/vᵢ − 1 equals Km/(1 + Km) times n/nᵢ − 1. -/
theorem velocity_enhancement_linear_in_electron_concentration (xx Km : ℝ) (hxx : 0 < xx) (hKm : 0 < Km) :
    (1 + Km * xx) / (1 + Km) - 1 = Km / (1 + Km) * (xx - 1) := by
  field_simp
  ring

/-- With neutral, negative and positive defects, the enhancement v/vᵢ − 1 equals the product of xx − 1 and Km − Kp/xx, divided by 1 + Km + Kp. -/
theorem velocity_enhancement_factored_with_positive_defects (xx Km Kp : ℝ) (hxx : 0 < xx) (hKm : 0 < Km) (hKp : 0 < Kp) :
    (1 + Km * xx + Kp / xx) / (1 + Km + Kp) - 1 = (xx - 1) * (Km - Kp / xx) / (1 + Km + Kp) := by
  field_simp
  ring

end DopantEnhancedSolidPhaseEpitaxyOf
